import Mathlib

/-!
# Axial moduli and bulk modulus of a crystal under hydrostatic pressure

A homogeneous single crystal of orthorhombic, hexagonal or cubic symmetry is held at constant temperature under hydrostatic pressure y, without a phase transition. The axial modulus along axis i is −dy/d ln aᵢ, where aᵢ is the repeat length along that axis. The three axial moduli are taken as linear in pressure, m1 + n1·y, m2 + n2·y and m3 + n3·y: m1, m2, m3 are their values at zero pressure and n1, n2, n3 their derivatives with respect to pressure. The bulk modulus is K = −dy/d ln V, with V the volume; its reciprocal invK = 1/K is the sum of the reciprocal axial moduli. For the cubic case of the hexagonal formulas, p is the isothermal stiffness coefficient c₁₁ = c₃₃ and q is c₁₂ = c₁₃, both about the current state of the crystal.
-/

open Real

namespace AxialModuliAndBulkModulusOf

/-- For axial moduli linear in pressure, the pressure derivative of the bulk modulus is K² times the sum, over the three axes, of each axial modulus's pressure derivative divided by the square of that modulus. -/
theorem deriv_bulk_modulus_of_linear_axial_moduli (m1 m2 m3 n1 n2 n3 y invK : ℝ) (hm1 : 0 < m1) (hm2 : 0 < m2) (hm3 : 0 < m3)
    (hn1 : 0 < n1) (hn2 : 0 < n2) (hn3 : 0 < n3) (hy : 0 < y)
    (einvK : invK = 1 / (m1 + n1 * y) + 1 / (m2 + n2 * y) + 1 / (m3 + n3 * y)) :
    deriv (fun y ↦ 1 / (1 / (m1 + n1 * y) + 1 / (m2 + n2 * y) + 1 / (m3 + n3 * y))) y = (n1 / (m1 + n1 * y) ^ 2 + n2 / (m2 + n2 * y) ^ 2 + n3 / (m3 + n3 * y) ^ 2) / invK ^ 2 := by
  subst einvK
  have hder : HasDerivAt (fun y ↦ 1 / (1 / (m1 + n1 * y) + 1 / (m2 + n2 * y) + 1 / (m3 + n3 * y))) _ y :=
    (hasDerivAt_const _ 1).fun_div ((((hasDerivAt_const _ 1).fun_div (((hasDerivAt_id' _).const_mul n1).const_add m1) (by positivity)).fun_add ((hasDerivAt_const _ 1).fun_div (((hasDerivAt_id' _).const_mul n2).const_add m2) (by positivity))).fun_add ((hasDerivAt_const _ 1).fun_div (((hasDerivAt_id' _).const_mul n3).const_add m3) (by positivity))) (by positivity)
  rw [hder.deriv]
  ring

/-- With c₃₃ = c₁₁ and c₁₃ = c₁₂, the hexagonal expression (c₃₃ − c₁₃)/(c₃₃(c₁₁ + c₁₂) − 2c₁₃²) for the reciprocal basal axial modulus equals 1/(c₁₁ + 2c₁₂). -/
theorem hexagonal_inverse_axial_modulus_eq_cubic (p q : ℝ) (hp : 0 < p) (hq : 0 < q) (hne : p * (p + q) - 2 * q ^ 2 ≠ 0) :
    (p - q) / (p * (p + q) - 2 * q ^ 2) = 1 / (p + 2 * q) := by
  grind

end AxialModuliAndBulkModulusOf
